import Mathlib

/-!
# Inferring an axial spin-3/2 Hamiltonian from spin coherent states

A spin 3/2, modelling Cr³⁺ in ruby, has the Hamiltonian H/h = ff + bb·S_z + dd·(S_z²−5/4), with offset ff, Zeeman frequency bb = gμ_B·B/h and axial coefficient dd. It is prepared in ρ = pp·|n⟩⟨n| + (1−pp)/4, where pp is the fraction of the coherent state |n⟩ along the unit vector n. Two formulas are taken as given. The probability of finding the coherent state |m⟩ is Q(u) = pp·((1+u)/2)³ + (1−pp)/4, with u = n·m. The mean energy divided by h is f(θ) = ff + (pp/2)·[3·bb·cos θ + dd·(3cos²θ−1)], with θ the polar angle of n. With u0 = √(3/5), qa and qb are readings of Q(u0) and Q(−u0); y1, y2, y3 are readings of f(0), f(π/2), f(π). The estimates of pp, bb, dd and dd/bb from these readings are pE, bE, dE and rE.
-/

open Real

namespace InferringAnAxialSpinHamiltonianFrom

/-- The probabilities at the three Gauss–Legendre nodes satisfy (2/9)·[5Q(u0) + 8Q(0) + 5Q(−u0)] = 1 for any positive coherent fraction pp. -/
theorem weighted_probability_sum_eq_one (pp u0 : ℝ) (hpp : 0 < pp) (eu0 : u0 = √(3 / 5)) :
    2 / 9 * (5 * (pp * ((1 + u0) / 2) ^ 3 + (1 - pp) / 4) + 8 * (pp * ((1 + 0) / 2) ^ 3 + (1 - pp) / 4) + 5 * (pp * ((1 + (-u0)) / 2) ^ 3 + (1 - pp) / 4)) = 1 := by
  subst eu0
  grind

/-- The coherent fraction follows from the probabilities at the two outer nodes: (50/27)·u0·[Q(u0) − Q(−u0)] = pp. -/
theorem coherent_fraction_from_probability_difference (pp u0 : ℝ) (hpp : 0 < pp) (eu0 : u0 = √(3 / 5)) :
    50 / 27 * u0 * (pp * ((1 + u0) / 2) ^ 3 + (1 - pp) / 4 - (pp * ((1 + (-u0)) / 2) ^ 3 + (1 - pp) / 4)) = pp := by
  subst eu0
  grind

/-- For m perpendicular to n, the probability is Q(0) = 1/4 − pp/8. -/
theorem probability_at_perpendicular_direction (pp : ℝ) (hpp : 0 < pp) :
    pp * ((1 + 0) / 2) ^ 3 + (1 - pp) / 4 = 1 / 4 - pp / 8 := by
  ring

/-- The mean energies at the two poles satisfy f(0) − f(π) = 3·pp·bb, independently of the offset and the axial coefficient. -/
theorem energy_difference_gives_zeeman_term (pp bb dd ff : ℝ) (hpp : 0 < pp) :
    ff + pp / 2 * (3 * bb * cos 0 + dd * (3 * (cos 0) ^ 2 - 1)) - (ff + pp / 2 * (3 * bb * cos π + dd * (3 * (cos π) ^ 2 - 1))) = 3 * pp * bb := by
  simp
  ring

/-- The mean energies at the poles and the equator satisfy f(0) − 2f(π/2) + f(π) = 3·pp·dd, independently of the offset and the Zeeman frequency. -/
theorem energy_second_difference_gives_axial_term (pp bb dd ff : ℝ) (hpp : 0 < pp) :
    ff + pp / 2 * (3 * bb * cos 0 + dd * (3 * (cos 0) ^ 2 - 1)) - 2 * (ff + pp / 2 * (3 * bb * cos (π / 2) + dd * (3 * (cos (π / 2)) ^ 2 - 1))) + (ff + pp / 2 * (3 * bb * cos π + dd * (3 * (cos π) ^ 2 - 1))) = 3 * pp * dd := by
  simp
  ring

/-- For positive readings and nonzero denominators, the estimates dE = (y1 − 2·y2 + y3)/(3·pE) and bE = (y1 − y3)/(3·pE) have the ratio rE = (y1 − 2·y2 + y3)/(y1 − y3). The estimated fraction pE = (50/27)·u0·(qa − qb) cancels. -/
theorem coherent_fraction_cancels_in_ratio_of_estimates (y1 qa y2 y3 qb u0 pE bE dE rE : ℝ) (hy1 : 0 < y1) (hqa : 0 < qa) (hy2 : 0 < y2)
    (hy3 : 0 < y3) (hqb : 0 < qb) (hne : 3 * pE ≠ 0) (hne1 : y1 - y3 ≠ 0) (hne2 : bE ≠ 0)
    (eu0 : u0 = √(3 / 5)) (epE : pE = 50 / 27 * u0 * (qa - qb))
    (ebE : bE = (y1 - y3) / (3 * pE)) (edE : dE = (y1 - 2 * y2 + y3) / (3 * pE))
    (erE : rE = (y1 - 2 * y2 + y3) / (y1 - y3)) :
    dE / bE = rE := by
  subst erE edE ebE epE eu0
  grind

/-- For positive energy readings with y1 ≠ y3, the squares of the partial derivatives of rE = (y1 − 2·y2 + y3)/(y1 − y3) with respect to y1, y2 and y3 add up to (6 + 2·rE²)/(y1 − y3)². -/
theorem sum_of_squared_sensitivities_of_ratio (y1 y2 y3 rE : ℝ) (hy1 : 0 < y1) (hy2 : 0 < y2) (hy3 : 0 < y3) (hne : y1 - y3 ≠ 0)
    (hne1 : (y1 - y3) ^ 2 ≠ 0) (erE : rE = (y1 - 2 * y2 + y3) / (y1 - y3)) :
    (deriv (fun y1 ↦ (y1 - 2 * y2 + y3) / (y1 - y3)) y1) ^ 2 + (deriv (fun y2 ↦ (y1 - 2 * y2 + y3) / (y1 - y3)) y2) ^ 2 + (deriv (fun y3 ↦ (y1 - 2 * y2 + y3) / (y1 - y3)) y3) ^ 2 = (6 + 2 * rE ^ 2) / (y1 - y3) ^ 2 := by
  subst erE
  have hder1 : HasDerivAt (fun y1 ↦ (y1 - 2 * y2 + y3) / (y1 - y3)) _ y1 :=
    (((hasDerivAt_id' _).sub_const (2 * y2)).add_const y3).fun_div ((hasDerivAt_id' _).sub_const y3) hne
  have hder2 : HasDerivAt (fun y2 ↦ (y1 - 2 * y2 + y3) / (y1 - y3)) _ y2 :=
    ((((hasDerivAt_id' _).const_mul 2).const_sub y1).add_const y3).div_const (y1 - y3)
  have hder3 : HasDerivAt (fun y3 ↦ (y1 - 2 * y2 + y3) / (y1 - y3)) _ y3 :=
    ((hasDerivAt_id' _).const_add (y1 - 2 * y2)).fun_div ((hasDerivAt_id' _).const_sub y1) hne
  rw [hder1.deriv, hder2.deriv, hder3.deriv]
  field_simp
  ring

end InferringAnAxialSpinHamiltonianFrom
